import Mathlib

/-!
# An ion in a spherical dielectric cavity: Kirkwood coefficients and the line image

A point charge sits at distance r_s from the centre of a sphere of radius a > r_s, with permittivity ε_i inside and ε_o outside. The media are linear, isotropic, local and free of mobile charge; the boundary is sharp and the fields are static. In Legendre expansions, the inner reaction potential has coefficients c_n and the outer potential b_n, normalised so that continuity of the potential reads b_n = 1+c_n. The reaction potential is that of a Kelvin point image at r_K = a²/r_s plus a line image at distances x ≥ r_K. With t = r_K/x and s = ε_o/(ε_i+ε_o), averages along the line use the weight s·t^(s−1) on (0,1), with moments ⟨tⁿ⟩ = s/(n+s). In the theorems, n is the multipole order (treated as real), e1 is the ratio ε = ε_o/ε_i, and y is s.
-/

open Real

namespace AnIonInASphericalDielectric

/-- The Kirkwood coefficient c_n = (n+1)(1−ε)/(n+(n+1)ε) satisfies n·c_n − (n+1) = −ε(n+1)(1+c_n), the condition for continuity of the normal displacement at the wall with b_n = 1+c_n. -/
theorem kirkwood_coefficient_satisfies_displacement_condition (n e1 : ℝ) (he1 : 0 < e1) (hne : n + (n + 1) * e1 ≠ 0) :
    n * (n + 1) * (1 - e1) / (n + (n + 1) * e1) - (n + 1) = (-e1) * (n + 1) * (1 + (n + 1) * (1 - e1) / (n + (n + 1) * e1)) := by
  field_simp
  ring

/-- The Kirkwood coefficient equals g·(1 + (1−s)/(n+s)), where g = (1−ε)/(1+ε) and s = ε/(1+ε). It is thus the sum of the constant g, belonging to the Kelvin image, and g(1−s)/(n+s), belonging to the line image. -/
theorem kirkwood_coefficient_splits_into_kelvin_and_line_parts (n e1 : ℝ) (he1 : 0 < e1) (hne : n + (n + 1) * e1 ≠ 0) (hne1 : n + e1 / (1 + e1) ≠ 0) :
    (n + 1) * (1 - e1) / (n + (n + 1) * e1) = (1 - e1) / (1 + e1) * (1 + (1 - e1 / (1 + e1)) / (n + e1 / (1 + e1))) := by
  grind

/-- The expression s(n+1)/(n+s), which is the coefficient of (r_s/a)^(2n) in the reaction energy divided by that of the centred charge, has derivative n(n+1)/(n+s)² with respect to s. -/
theorem deriv_energy_series_coefficient_wrt_s (n y : ℝ) (hy : 0 < y) (hne : n + y ≠ 0) (hne1 : (n + y) ^ 2 ≠ 0) :
    deriv (fun y ↦ y * (n + 1) / (n + y)) y = n * (n + 1) / (n + y) ^ 2 := by
  have hder : HasDerivAt (fun y ↦ y * (n + 1) / (n + y)) _ y :=
    ((hasDerivAt_id' _).mul_const (n + 1)).fun_div ((hasDerivAt_id' _).const_add n) hne
  rw [hder.deriv]
  ring

/-- For the moments ⟨t²⟩ = s/(s+2) and ⟨t⟩ = s/(s+1) of the line-image weight with s > 0, the variance ⟨t²⟩ − ⟨t⟩² equals s/((1+s)²(2+s)). -/
theorem line_image_weight_variance (y : ℝ) (hy : 0 < y) :
    y / (y + 2) - (y / (y + 1)) ^ 2 = y / ((1 + y) ^ 2 * (2 + y)) := by
  field_simp
  ring

end AnIonInASphericalDielectric
